import Mathlib

/-!
# Slope of a clamped circular diaphragm under pressure

A circular sapphire diaphragm of a pressure gauge, with the crystal's c axis normal to the plate, is clamped at its rim. Gas presses on one face, and the other face looks into an evacuated space. The plate is thin and its slopes are small. Bending is linear, without stretching of the midplane or in-plane tension from the clamp. Under these premises the deflection at distance r from the centre is w(r) = p (a² − r²)²/(64 D), counted positive in the direction in which the gas pushes. This formula is the starting point here. The symbol a is the radius of the diaphragm, p the absolute pressure of the gas, and D the bending stiffness of the plate. The slope is the derivative of w with respect to r.
-/

open Real

namespace SlopeOfAClampedCircularDiaphragm

/-- The slope of the deflection w(r) = p (a² − r²)²/(64 D) is zero at the rim, r = a. -/
theorem slope_at_clamped_rim_eq_zero (a p D : ℝ) (ha : 0 < a) (hp : 0 < p) (hD : 0 < D) :
    deriv (fun r ↦ p * (a ^ 2 - r ^ 2) ^ 2 / (64 * D)) a = 0 := by
  have hder : HasDerivAt (fun r ↦ p * (a ^ 2 - r ^ 2) ^ 2 / (64 * D)) _ a :=
    (((((hasDerivAt_id' _).fun_pow 2).const_sub (a ^ 2)).fun_pow 2).const_mul p).div_const (64 * D)
  rw [hder.deriv]
  ring

/-- At r = a/√3 the slope of the deflection is −8 w₀/(3√3 a), where w₀ = p a⁴/(64 D) is the deflection at the centre. -/
theorem slope_at_radius_div_sqrt_three (a p D : ℝ) (ha : 0 < a) (hp : 0 < p) (hD : 0 < D) :
    deriv (fun r ↦ p * (a ^ 2 - r ^ 2) ^ 2 / (64 * D)) (a / √3) = (-8) * (p * a ^ 4 / (64 * D)) / (3 * √3 * a) := by
  have hder : HasDerivAt (fun r ↦ p * (a ^ 2 - r ^ 2) ^ 2 / (64 * D)) _ (a / √3) :=
    (((((hasDerivAt_id' _).fun_pow 2).const_sub (a ^ 2)).fun_pow 2).const_mul p).div_const (64 * D)
  rw [hder.deriv]
  grind

end SlopeOfAClampedCircularDiaphragm
